import Mathlib

/-!
# Damage in a Two-Tier Anneal at Fixed Wanted Dose

An anneal at constant temperature drives a wanted process in an upper tier and unwanted damage in a lower tier. Both rate constants follow the Arrhenius law, with prefactor q for the wanted process and p for the damage. The symbols a and c are the activation energies of the wanted process and of the damage, each divided by the Boltzmann constant. The absolute temperature of the upper tier is v; the lower tier is at v as well or, where d appears, at v − d with a constant offset d. A dose is the time integral of a rate constant. The wanted dose W is the same at every temperature, which sets the duration of the anneal. In the growth laws, r is the damage rate constant at a fixed temperature and t the time since the damage started from zero.
-/

open Real

namespace DamageInATwoTierAnneal

/-- At fixed wanted dose and with both tiers at the same temperature, the logarithm of the damage dose has the temperature derivative −(a − c)/v². -/
theorem log_damage_dose_temperature_slope (a c p q v W : ℝ) (ha : 0 < a) (hc : 0 < c) (hp : 0 < p) (hq : 0 < q) (hv : 0 < v)
    (hW : 0 < W) :
    deriv (fun v ↦ log (W * p / q * exp ((a - c) / v))) v = (-(a - c)) / v ^ 2 := by
  have hder : HasDerivAt (fun v ↦ log (W * p / q * exp ((a - c) / v))) _ v :=
    (((hasDerivAt_const _ (a - c)).fun_div (hasDerivAt_id' _) (by positivity)).exp.const_mul (W * p / q)).log (by positivity)
  rw [hder.deriv]
  field_simp
  ring

/-- The damaged fraction 1 − exp(−rt) grows at a rate equal to r times the fraction still undamaged. -/
theorem first_order_damage_satisfies_rate_law (r t : ℝ) (hr : 0 < r) (ht : 0 < t) :
    deriv (fun t ↦ 1 - exp ((-r) * t)) t = r * (1 - (1 - exp ((-r) * t))) := by
  have hder : HasDerivAt (fun t ↦ 1 - exp ((-r) * t)) _ t :=
    ((hasDerivAt_id' _).const_mul (-r)).exp.const_sub 1
  rw [hder.deriv]
  ring

/-- Damage that follows √(rt), in scaled units, grows at a rate equal to r divided by twice the damage already present. -/
theorem parabolic_damage_satisfies_rate_law (r t : ℝ) (hr : 0 < r) (ht : 0 < t) :
    deriv (fun t ↦ √(r * t)) t = r / (2 * √(r * t)) := by
  have hder : HasDerivAt (fun t ↦ √(r * t)) _ t :=
    ((hasDerivAt_id' _).const_mul r).sqrt (by positivity)
  rw [hder.deriv]
  ring

/-- With the lower tier cooler by a constant d, the exponent a/v − c/(v − d) of the damage dose at fixed wanted dose has the derivative −a/v² + c/(v − d)² with respect to the upper-tier temperature. -/
theorem damage_dose_exponent_slope_with_cooler_lower_tier (a c d v : ℝ) (ha : 0 < a) (hc : 0 < c) (hd : 0 < d) (hv : 0 < v) (hne : v - d ≠ 0)
    (hne1 : (v - d) ^ 2 ≠ 0) :
    deriv (fun v ↦ a / v - c / (v - d)) v = (-a) / v ^ 2 + c / (v - d) ^ 2 := by
  have hder : HasDerivAt (fun v ↦ a / v - c / (v - d)) _ v :=
    ((hasDerivAt_const _ a).fun_div (hasDerivAt_id' _) (by positivity)).fun_sub ((hasDerivAt_const _ c).fun_div ((hasDerivAt_id' _).sub_const d) hne)
  rw [hder.deriv]
  ring

end DamageInATwoTierAnneal
